import Mathlib

/-!
# Energy sharing in a head-on elastic collision of an ion with a target atom

An ion, such as H⁺ entering silicon at normal incidence, collides head-on with a target atom. The collision is taken to be elastic, between two free particles, with the atom initially at rest. In the theorems, a is the mass of the ion, b is the mass of the atom, and v is the velocity of the ion before the collision; all three are positive. Velocities count as positive in the direction of the incoming ion. Conservation of momentum and energy gives the velocities after the collision: v(a − b)/(a + b) for the ion and 2av/(a + b) for the atom. The theorems take these expressions as given and state algebraic identities for the kinetic energies. The combination 4ab/(a + b)² is the energy transfer factor, called g in the comments.
-/

open Real

namespace EnergySharingInAHeadOn

/-- With final velocities v(a − b)/(a + b) for the ion and 2av/(a + b) for the atom, the kinetic energy lost by the ion equals that gained by the atom. Both sides are written as twice the energy. -/
theorem ion_energy_loss_eq_atom_energy_gain (a b v : ℝ) (ha : 0 < a) (hb : 0 < b) (hv : 0 < v) :
    a * v ^ 2 - a * (v * (a - b) / (a + b)) ^ 2 = b * (2 * a * v / (a + b)) ^ 2 := by
  field_simp
  ring

/-- The kinetic energy of the atom moving at 2av/(a + b) is g = 4ab/(a + b)² times the incident kinetic energy av²/2 of the ion. -/
theorem atom_energy_eq_transfer_factor_mul_incident_energy (a b v : ℝ) (ha : 0 < a) (hb : 0 < b) (hv : 0 < v) :
    b * (2 * a * v / (a + b)) ^ 2 / 2 = 4 * a * b / (a + b) ^ 2 * a * v ^ 2 / 2 := by
  field_simp
  ring

/-- The fraction of its kinetic energy that the ion keeps, the square of its velocity ratio (a − b)/(a + b), equals 1 − g. -/
theorem ion_retained_energy_fraction_eq_one_sub_transfer_factor (a b : ℝ) (ha : 0 < a) (hb : 0 < b) :
    ((a - b) / (a + b)) ^ 2 = 1 - 4 * a * b / (a + b) ^ 2 := by
  field_simp
  ring

end EnergySharingInAHeadOn
